import Mathlib

/-!
# Generating function for silica detachment and attachment at an oxide surface site

Silicon oxide lies in hot phosphoric acid with a uniform, constant concentration cc of dissolved silica. In a one-site model, silica units detach from a surface site at rate a and attach at rate b·cc, where b is the attachment rate constant. The probability Pₙ that a site has lost a net number n of units (n any integer) after time t is taken to obey

dPₙ/dt = a·Pₙ₋₁ + b·cc·Pₙ₊₁ − (a + b·cc)·Pₙ,

starting from n = 0. Multiplying by zⁿ and summing gives an equation for the generating function Σ zⁿPₙ, with z an auxiliary variable. The theorems concern the closed form for this function,

G = exp(t·(a·(z − 1) + b·cc·(1/z − 1))).

The quantities a, b, cc, t and z are positive.
-/

open Real

namespace GeneratingFunctionForSilicaDetachmentAnd

/-- The time derivative of G = exp(t·(a·(z − 1) + b·cc·(1/z − 1))) equals a·z·G + b·cc·G/z − (a + b·cc)·G, the right-hand side of the master equation in generating-function form. -/
theorem generating_function_satisfies_rate_equation (a b cc t z G : ℝ) (ha : 0 < a) (hb : 0 < b) (hcc : 0 < cc) (ht : 0 < t) (hz : 0 < z)
    (eG : G = exp (t * (a * (z - 1) + b * cc * (1 / z - 1)))) :
    deriv (fun t ↦ exp (t * (a * (z - 1) + b * cc * (1 / z - 1)))) t = a * z * G + b * cc * G / z - (a + b * cc) * G := by
  subst eG
  have hder : HasDerivAt (fun t ↦ exp (t * (a * (z - 1) + b * cc * (1 / z - 1)))) _ t :=
    ((hasDerivAt_id' _).mul_const (a * (z - 1) + b * cc * (1 / z - 1))).exp
  rw [hder.deriv]
  ring

/-- At z = 1, where the generating function represents the total probability, its closed form equals 1 at every time t > 0. -/
theorem generating_function_normalized_at_one (a b cc t : ℝ) (ha : 0 < a) (hb : 0 < b) (hcc : 0 < cc) (ht : 0 < t) :
    exp (t * (a * (1 - 1) + b * cc * (1 / 1 - 1))) = 1 := by
  norm_num

end GeneratingFunctionForSilicaDetachmentAnd
